import Mathlib

/-!
# Ergotropy of a few-level system: population and energy identities

A cyclic drive acts unitarily on a quantum state; the largest work it can extract is the ergotropy.

For four levels, ea, eb, ec, ed are the increasing energies and ra, rb, rc, rd the decreasing eigenvalues of the density matrix, summing to 1. The weights ca, cb, cc are the probabilities that the eigenvectors belonging to ra, rb, rc end in the lowest two levels after the drive. Unitarity makes the fourth weight 2 − ca − cb − cc. The passive state has the eigenvalues, in this order, as level populations.

A Gibbs state of equal entropy bounds the ergotropy. For three levels with energies 0, 1, aa in units of the first gap, y is the inverse temperature β times that gap, Za the partition function, Ea the mean energy and Va the energy variance, in the same units.
-/

open Real

namespace ErgotropyOfAFewLevelSystem

/-- For four levels with positive eigenvalues and positive ca, cb, cc, the sum ra + rb minus the final population of the lowest two levels equals the sum of the eigenvalue differences ra − rb, rb − rc and rb − rd, weighted by 1 − ca, cc and 2 − ca − cb − cc respectively. -/
theorem lowest_two_levels_population_deficit_as_eigenvalue_differences (ra rb rc rd ca cb cc : ℝ) (hra : 0 < ra) (hrb : 0 < rb) (hrc : 0 < rc) (hrd : 0 < rd)
    (hca : 0 < ca) (hcb : 0 < cb) (hcc : 0 < cc) :
    ra + rb - (ca * ra + cb * rb + cc * rc + (2 - ca - cb - cc) * rd) = (1 - ca) * (ra - rb) + cc * (rb - rc) + (2 - ca - cb - cc) * (rb - rd) := by
  ring

/-- For four levels with populations ra, rb, rc > 0 and 1 − ra − rb − rc, as in the passive state, the mean energy equals the top energy ed minus the sum of the gaps, each multiplied by the total population of the levels below it. -/
theorem passive_energy_as_top_level_minus_weighted_gaps (ra rb rc ea eb ec ed : ℝ) (hra : 0 < ra) (hrb : 0 < rb) (hrc : 0 < rc) :
    ra * ea + rb * eb + rc * ec + (1 - ra - rb - rc) * ed = ed - (eb - ea) * ra - (ec - eb) * (ra + rb) - (ed - ec) * (ra + rb + rc) := by
  ring

/-- For the Gibbs state of three levels with energies 0, 1 and aa > 0, the derivative of the mean energy with respect to the dimensionless inverse temperature y, at y > 0, equals minus the energy variance Va. -/
theorem gibbs_mean_energy_derivative_eq_neg_variance (y aa Za Ea Va : ℝ) (hy : 0 < y) (haa : 0 < aa)
    (eZa : Za = 1 + exp (-y) + exp ((-aa) * y))
    (eEa : Ea = (exp (-y) + aa * exp ((-aa) * y)) / Za)
    (eVa : Va = (exp (-y) + aa ^ 2 * exp ((-aa) * y)) / Za - Ea ^ 2) :
    deriv (fun y ↦ (exp (-y) + aa * exp ((-aa) * y)) / (1 + exp (-y) + exp ((-aa) * y))) y = -Va := by
  subst eVa eEa eZa
  have hder : HasDerivAt (fun y ↦ (exp (-y) + aa * exp ((-aa) * y)) / (1 + exp (-y) + exp ((-aa) * y))) _ y :=
    ((hasDerivAt_id' _).fun_neg.exp.fun_add (((hasDerivAt_id' _).const_mul (-aa)).exp.const_mul aa)).fun_div (((hasDerivAt_id' _).fun_neg.exp.const_add 1).fun_add ((hasDerivAt_id' _).const_mul (-aa)).exp) (by positivity)
  rw [hder.deriv]
  field_simp
  ring

end ErgotropyOfAFewLevelSystem
